import Mathlib

/-!
# Afterpulsing in a single-photon avalanche diode: count excess and variance-to-mean ratio

A single-photon avalanche diode receives Poisson primary triggers at rate λ. Each avalanche is counted, starts a fixed, non-extending hold-off τ_d, erases the trap state and stores one carrier with probability p₀. Released after an exponential time of mean τ, the carrier fires the diode if the hold-off has ended.

In the theorems, A = λτ is the scaled primary rate and H = τ_d/τ the scaled hold-off. P is the afterpulse probability p₀·exp(−H), except in the last theorem, where P is p₀ itself.

With u = A/(1+A), renewal theory gives the count excess (mean count rate divided by λ)
M = 1/(1−P+Pu+AH)
and the long-window variance-to-mean ratio of the counts
F = [2(1−P+Pu²) − (1−P+Pu)²]/(1−P+Pu+AH)².
At low rate, independent afterpulse chains give M₀ = 1/(1−P) and F₀ = (1+P)/(1−P). The theorems take these expressions as given.
-/

open Real

namespace AfterpulsingInASinglePhotonAvalanche

/-- The low-rate variance-to-mean ratio F₀ = (1+P)/(1−P) and the low-rate count excess M₀ = 1/(1−P) satisfy F₀ = 2M₀ − 1. -/
theorem low_rate_variance_ratio_eq_twice_count_excess_sub_one (P : ℝ) (hP : 0 < P) (hne : 1 - P ≠ 0) :
    (1 + P) / (1 - P) = 2 / (1 - P) - 1 := by
  field_simp
  ring

/-- At A = 0 the expression for the count excess M equals M₀ = 1/(1−P), for any positive hold-off H. -/
theorem count_excess_at_zero_rate (H P : ℝ) (hH : 0 < H) (hP : 0 < P) (hne : 1 - P + P * 0 / (1 + 0) + 0 * H ≠ 0)
    (hne1 : 1 - P ≠ 0) :
    1 / (1 - P + P * 0 / (1 + 0) + 0 * H) = 1 / (1 - P) := by
  ring

/-- At A = 0 the expression for the long-window variance-to-mean ratio F equals F₀ = (1+P)/(1−P), for any positive hold-off H. -/
theorem variance_ratio_at_zero_rate (H P : ℝ) (hH : 0 < H) (hP : 0 < P) (hne : (1 - P + P * 0 / (1 + 0) + 0 * H) ^ 2 ≠ 0)
    (hne1 : 1 - P ≠ 0) :
    (2 * (1 - P + P * (0 / (1 + 0)) ^ 2) - (1 - P + P * 0 / (1 + 0)) ^ 2) / (1 - P + P * 0 / (1 + 0) + 0 * H) ^ 2 = (1 + P) / (1 - P) := by
  grind

/-- At fixed P and H, the derivative of the count excess M with respect to the scaled primary rate A is −(P+H)/(1−P)² at A = 0. -/
theorem count_excess_slope_at_zero_rate (H P : ℝ) (hH : 0 < H) (hP : 0 < P) (hne : 1 - P + P * 0 / (1 + 0) + 0 * H ≠ 0)
    (hne1 : (1 - P) ^ 2 ≠ 0) :
    deriv (fun A ↦ 1 / (1 - P + P * A / (1 + A) + A * H)) 0 = (-(P + H)) / (1 - P) ^ 2 := by
  have hder : HasDerivAt (fun A ↦ 1 / (1 - P + P * A / (1 + A) + A * H)) _ 0 :=
    (hasDerivAt_const _ 1).fun_div (((((hasDerivAt_id' _).const_mul P).fun_div ((hasDerivAt_id' _).const_add 1) (by positivity)).const_add (1 - P)).fun_add ((hasDerivAt_id' _).mul_const H)) (by positivity)
  rw [hder.deriv]
  ring

/-- For afterpulse probability P = 1 and hold-off H = 0, the count excess M equals 1 + 1/A at every scaled primary rate A > 0. -/
theorem count_excess_for_certain_afterpulse_without_hold_off (A : ℝ) (hA : 0 < A) (hne : 1 - 1 + 1 * A / (1 + A) + A * 0 ≠ 0) :
    1 / (1 - 1 + 1 * A / (1 + A) + A * 0) = 1 + 1 / A := by
  field_simp
  ring

/-- For afterpulse probability P = 1 and hold-off H = 0, the long-window variance-to-mean ratio F equals 1 at every scaled primary rate A > 0. -/
theorem variance_ratio_eq_one_for_certain_afterpulse_without_hold_off (A : ℝ) (hA : 0 < A) (hne : (1 - 1 + 1 * A / (1 + A) + A * 0) ^ 2 ≠ 0) :
    (2 * (1 - 1 + 1 * (A / (1 + A)) ^ 2) - (1 - 1 + 1 * A / (1 + A)) ^ 2) / (1 - 1 + 1 * A / (1 + A) + A * 0) ^ 2 = 1 := by
  field_simp
  ring

/-- Here P is the storage probability p₀, so the low-rate variance-to-mean ratio is (1 + P·exp(−H))/(1 − P·exp(−H)). Its derivative with respect to the scaled hold-off H is −2P/(1−P)² at H = 0. -/
theorem low_rate_variance_ratio_slope_at_zero_hold_off (P : ℝ) (hP : 0 < P) (hne : 1 - P * exp (-0) ≠ 0) (hne1 : (1 - P) ^ 2 ≠ 0) :
    deriv (fun H ↦ (1 + P * exp (-H)) / (1 - P * exp (-H))) 0 = (-2) * P / (1 - P) ^ 2 := by
  have hder : HasDerivAt (fun H ↦ (1 + P * exp (-H)) / (1 - P * exp (-H))) _ 0 :=
    (((hasDerivAt_id' _).fun_neg.exp.const_mul P).const_add 1).fun_div (((hasDerivAt_id' _).fun_neg.exp.const_mul P).const_sub 1) (by positivity)
  rw [hder.deriv]
  simp
  ring

end AfterpulsingInASinglePhotonAvalanche
